import Mathlib

/-!
# Factorisation of the virial double sums for an additive binary hard-sphere mixture

A binary hard-sphere mixture has positive number densities r1, r2 and positive diameters s1, s2. The spheres are additive: the contact distance σᵢⱼ is s1 or s2 for like pairs and sb = (s1 + s2)/2 for unlike pairs. The moments xi0, xi1, xi2, xi3 are (π/6)(r1·s1ⁿ + r2·s2ⁿ) for n = 0, 1, 2, 3; xi3 is the packing fraction.

The Percus–Yevick and Boublík–Mansoori–Carnahan–Starling–Leland (BMCSL) contact values of the pair distribution function are polynomials of degree at most two in the length dᵢⱼ = sᵢsⱼ/(sᵢ + sⱼ). This length is s1/2 or s2/2 for like pairs and d12 for unlike pairs. Inserting these contact values into the virial expression for the pressure produces the double sums (π²/9) Σᵢⱼ rᵢrⱼσᵢⱼ³dᵢⱼⁿ for n = 0, 1, 2, in which the unlike pair appears twice. The theorems express these sums through the moments.
-/

open Real

namespace FactorisationOfTheVirialDoubleSums

/-- For an additive binary mixture, the pair sum (π²/9) Σᵢⱼ rᵢrⱼσᵢⱼ³ equals xi0·xi3 + 3·xi1·xi2. -/
theorem contact_distance_cubed_sum_eq_moments (r1 r2 s1 s2 sb xi0 xi1 xi2 xi3 : ℝ) (hr1 : 0 < r1) (hr2 : 0 < r2) (hs1 : 0 < s1)
    (hs2 : 0 < s2) (esb : sb = (s1 + s2) / 2) (exi0 : xi0 = π / 6 * (r1 + r2))
    (exi1 : xi1 = π / 6 * (r1 * s1 + r2 * s2))
    (exi2 : xi2 = π / 6 * (r1 * s1 ^ 2 + r2 * s2 ^ 2))
    (exi3 : xi3 = π / 6 * (r1 * s1 ^ 3 + r2 * s2 ^ 3)) :
    π ^ 2 / 9 * (r1 ^ 2 * s1 ^ 3 + 2 * r1 * r2 * sb ^ 3 + r2 ^ 2 * s2 ^ 3) = xi0 * xi3 + 3 * xi1 * xi2 := by
  subst exi3 exi2 exi1 exi0 esb
  ring

/-- For an additive binary mixture, the pair sum weighted by dᵢⱼ, (π²/9) Σᵢⱼ rᵢrⱼσᵢⱼ³dᵢⱼ, equals xi1·xi3 + xi2². -/
theorem contact_distance_cubed_sum_linear_in_d_eq_moments (r1 r2 s1 s2 d12 sb xi1 xi2 xi3 : ℝ) (hr1 : 0 < r1) (hr2 : 0 < r2) (hs1 : 0 < s1)
    (hs2 : 0 < s2) (ed12 : d12 = s1 * s2 / (s1 + s2)) (esb : sb = (s1 + s2) / 2)
    (exi1 : xi1 = π / 6 * (r1 * s1 + r2 * s2))
    (exi2 : xi2 = π / 6 * (r1 * s1 ^ 2 + r2 * s2 ^ 2))
    (exi3 : xi3 = π / 6 * (r1 * s1 ^ 3 + r2 * s2 ^ 3)) :
    π ^ 2 / 9 * (r1 ^ 2 * s1 ^ 3 * (s1 / 2) + 2 * r1 * r2 * sb ^ 3 * d12 + r2 ^ 2 * s2 ^ 3 * (s2 / 2)) = xi1 * xi3 + xi2 ^ 2 := by
  subst exi3 exi2 exi1 esb ed12
  field_simp
  ring

/-- For an additive binary mixture, the pair sum weighted by dᵢⱼ², (π²/9) Σᵢⱼ rᵢrⱼσᵢⱼ³dᵢⱼ², equals xi2·xi3. -/
theorem contact_distance_cubed_sum_quadratic_in_d_eq_moments (r1 r2 s1 s2 d12 sb xi2 xi3 : ℝ) (hr1 : 0 < r1) (hr2 : 0 < r2) (hs1 : 0 < s1)
    (hs2 : 0 < s2) (ed12 : d12 = s1 * s2 / (s1 + s2)) (esb : sb = (s1 + s2) / 2)
    (exi2 : xi2 = π / 6 * (r1 * s1 ^ 2 + r2 * s2 ^ 2))
    (exi3 : xi3 = π / 6 * (r1 * s1 ^ 3 + r2 * s2 ^ 3)) :
    π ^ 2 / 9 * (r1 ^ 2 * s1 ^ 3 * (s1 / 2) ^ 2 + 2 * r1 * r2 * sb ^ 3 * d12 ^ 2 + r2 ^ 2 * s2 ^ 3 * (s2 / 2) ^ 2) = xi2 * xi3 := by
  subst exi3 exi2 esb ed12
  field_simp
  ring

end FactorisationOfTheVirialDoubleSums
